import Mathlib

/-!
# Gyration of a magnetic vortex core driven by spin torque

A massless, rigid vortex core at X in a magnetic disc of radius R obeys −G ẑ×Ẋ − DẊ − kX + σJ ẑ×X = 0, with current density J. Here gy is the gyrocoefficient G, dm the constant damping D, tq the spin-torque coefficient σJ, and t time.

In the spiral theorems, ks is a constant stiffness k, us the relative radial growth rate, ws the angular frequency, and xx, yy the core coordinates in units of the initial radius.

In the logistic theorems, k = ks·(1 + a·q), with q = |X|²/R², central stiffness ks and nonlinear coefficient a. The radial motion becomes dq/dt = 2·gs·q·(eps − a·q), with rate gs = dm·ks/(gy² + dm²), overdrive eps = J/Jc − 1 and threshold Jc = dm·ks/(gy·σ). Ex is exp(2·gs·eps·t), qi the initial q, and Qs and Qc are q(t) above and at threshold.
-/

open Real

namespace GyrationOfAMagneticVortexCore

/-- For constant positive coefficients and t > 0, the spiral xx = exp(us·t)·cos(ws·t), yy = exp(us·t)·sin(ws·t), with us = (gy·tq − dm·ks)/(gy² + dm²) and ws = (gy·ks + dm·tq)/(gy² + dm²), satisfies the x component of the force balance on the core. -/
theorem spiral_satisfies_force_balance_x (gy dm ks tq t us ws xx yy : ℝ) (hgy : 0 < gy) (hdm : 0 < dm) (hks : 0 < ks)
    (htq : 0 < tq) (ht : 0 < t) (eus : us = (gy * tq - dm * ks) / (gy ^ 2 + dm ^ 2))
    (ews : ws = (gy * ks + dm * tq) / (gy ^ 2 + dm ^ 2))
    (exx : xx = exp (us * t) * cos (ws * t)) (eyy : yy = exp (us * t) * sin (ws * t)) :
    gy * deriv (fun t ↦ exp ((gy * tq - dm * ks) / (gy ^ 2 + dm ^ 2) * t) * sin ((gy * ks + dm * tq) / (gy ^ 2 + dm ^ 2) * t)) t - ks * xx = dm * deriv (fun t ↦ exp ((gy * tq - dm * ks) / (gy ^ 2 + dm ^ 2) * t) * cos ((gy * ks + dm * tq) / (gy ^ 2 + dm ^ 2) * t)) t + tq * yy := by
  subst eyy exx ews eus
  have hder1 : HasDerivAt (fun t ↦ exp ((gy * tq - dm * ks) / (gy ^ 2 + dm ^ 2) * t) * sin ((gy * ks + dm * tq) / (gy ^ 2 + dm ^ 2) * t)) _ t :=
    ((hasDerivAt_id' _).const_mul ((gy * tq - dm * ks) / (gy ^ 2 + dm ^ 2))).exp.fun_mul ((hasDerivAt_id' _).const_mul ((gy * ks + dm * tq) / (gy ^ 2 + dm ^ 2))).sin
  have hder2 : HasDerivAt (fun t ↦ exp ((gy * tq - dm * ks) / (gy ^ 2 + dm ^ 2) * t) * cos ((gy * ks + dm * tq) / (gy ^ 2 + dm ^ 2) * t)) _ t :=
    ((hasDerivAt_id' _).const_mul ((gy * tq - dm * ks) / (gy ^ 2 + dm ^ 2))).exp.fun_mul ((hasDerivAt_id' _).const_mul ((gy * ks + dm * tq) / (gy ^ 2 + dm ^ 2))).cos
  rw [hder1.deriv, hder2.deriv]
  field_simp
  ring

/-- For constant positive coefficients and t > 0, the same spiral with growth rate us and angular frequency ws satisfies the y component of the force balance on the core. -/
theorem spiral_satisfies_force_balance_y (gy dm ks tq t us ws xx yy : ℝ) (hgy : 0 < gy) (hdm : 0 < dm) (hks : 0 < ks)
    (htq : 0 < tq) (ht : 0 < t) (eus : us = (gy * tq - dm * ks) / (gy ^ 2 + dm ^ 2))
    (ews : ws = (gy * ks + dm * tq) / (gy ^ 2 + dm ^ 2))
    (exx : xx = exp (us * t) * cos (ws * t)) (eyy : yy = exp (us * t) * sin (ws * t)) :
    tq * xx - ks * yy = gy * deriv (fun t ↦ exp ((gy * tq - dm * ks) / (gy ^ 2 + dm ^ 2) * t) * cos ((gy * ks + dm * tq) / (gy ^ 2 + dm ^ 2) * t)) t + dm * deriv (fun t ↦ exp ((gy * tq - dm * ks) / (gy ^ 2 + dm ^ 2) * t) * sin ((gy * ks + dm * tq) / (gy ^ 2 + dm ^ 2) * t)) t := by
  subst eyy exx ews eus
  have hder1 : HasDerivAt (fun t ↦ exp ((gy * tq - dm * ks) / (gy ^ 2 + dm ^ 2) * t) * cos ((gy * ks + dm * tq) / (gy ^ 2 + dm ^ 2) * t)) _ t :=
    ((hasDerivAt_id' _).const_mul ((gy * tq - dm * ks) / (gy ^ 2 + dm ^ 2))).exp.fun_mul ((hasDerivAt_id' _).const_mul ((gy * ks + dm * tq) / (gy ^ 2 + dm ^ 2))).cos
  have hder2 : HasDerivAt (fun t ↦ exp ((gy * tq - dm * ks) / (gy ^ 2 + dm ^ 2) * t) * sin ((gy * ks + dm * tq) / (gy ^ 2 + dm ^ 2) * t)) _ t :=
    ((hasDerivAt_id' _).const_mul ((gy * tq - dm * ks) / (gy ^ 2 + dm ^ 2))).exp.fun_mul ((hasDerivAt_id' _).const_mul ((gy * ks + dm * tq) / (gy ^ 2 + dm ^ 2))).sin
  rw [hder1.deriv, hder2.deriv]
  field_simp
  ring

/-- Above threshold (eps > 0), the squared reduced radius Qs = eps·qi·Ex/(eps + a·qi·(Ex − 1)) satisfies the logistic equation dQs/dt = 2·gs·Qs·(eps − a·Qs) for t > 0, the denominator being nonzero. -/
theorem squared_radius_solves_logistic_equation_above_threshold (gy dm ks a eps qi t gs Ex Qs : ℝ) (hgy : 0 < gy) (hdm : 0 < dm) (hks : 0 < ks)
    (ha : 0 < a) (heps : 0 < eps) (hqi : 0 < qi) (ht : 0 < t)
    (hne : eps + a * qi * (Ex - 1) ≠ 0)
    (hne1 : eps + a * qi * (exp (2 * (dm * ks / (gy ^ 2 + dm ^ 2)) * eps * t) - 1) ≠ 0)
    (egs : gs = dm * ks / (gy ^ 2 + dm ^ 2)) (eEx : Ex = exp (2 * gs * eps * t))
    (eQs : Qs = eps * qi * Ex / (eps + a * qi * (Ex - 1))) :
    deriv (fun t ↦ eps * qi * exp (2 * (dm * ks / (gy ^ 2 + dm ^ 2)) * eps * t) / (eps + a * qi * (exp (2 * (dm * ks / (gy ^ 2 + dm ^ 2)) * eps * t) - 1))) t = 2 * gs * Qs * (eps - a * Qs) := by
  subst eQs eEx egs
  have hder : HasDerivAt (fun t ↦ eps * qi * exp (2 * (dm * ks / (gy ^ 2 + dm ^ 2)) * eps * t) / (eps + a * qi * (exp (2 * (dm * ks / (gy ^ 2 + dm ^ 2)) * eps * t) - 1))) _ t :=
    (((hasDerivAt_id' _).const_mul (2 * (dm * ks / (gy ^ 2 + dm ^ 2)) * eps)).exp.const_mul (eps * qi)).fun_div (((((hasDerivAt_id' _).const_mul (2 * (dm * ks / (gy ^ 2 + dm ^ 2)) * eps)).exp.sub_const 1).const_mul (a * qi)).const_add eps) hne1
  rw [hder.deriv]
  grind

/-- The algebraically decaying squared reduced radius Qc = qi/(1 + 2·gs·a·qi·t) satisfies the radial equation at threshold, dQc/dt = −2·gs·a·Qc², for t > 0. -/
theorem algebraic_decay_solves_radial_equation_at_threshold (gy dm ks a qi t gs Qc : ℝ) (hgy : 0 < gy) (hdm : 0 < dm) (hks : 0 < ks) (ha : 0 < a)
    (hqi : 0 < qi) (ht : 0 < t) (egs : gs = dm * ks / (gy ^ 2 + dm ^ 2))
    (eQc : Qc = qi / (1 + 2 * gs * a * qi * t)) :
    deriv (fun t ↦ qi / (1 + 2 * (dm * ks / (gy ^ 2 + dm ^ 2)) * a * qi * t)) t = (-2) * gs * a * Qc ^ 2 := by
  subst eQc egs
  have hder : HasDerivAt (fun t ↦ qi / (1 + 2 * (dm * ks / (gy ^ 2 + dm ^ 2)) * a * qi * t)) _ t :=
    (hasDerivAt_const _ qi).fun_div (((hasDerivAt_id' _).const_mul (2 * (dm * ks / (gy ^ 2 + dm ^ 2)) * a * qi)).const_add 1) (by positivity)
  rw [hder.deriv]
  field_simp
  ring

end GyrationOfAMagneticVortexCore
